import Mathlib

/-!
# Algebra of the high-frequency tail expansion of a Matsubara Green's function

A fermionic Green's function is modelled as a weighted sum of simple poles 1/(iω − ε), with energies measured from the chemical potential and frequencies in energy units. On 0 < τ < β, where β = 1/(k_B T), one pole has the imaginary-time transform −exp(−ετ)/(1 + exp(−βε)); this form is taken as given. Its derivative with respect to ε at ε = 0 gives the transform of 1/(iω)². The real part of one pole, −ε/(ω² + ε²), enters the frequency sum for the occupation, whose tail is expanded in powers of 1/ω².

In the theorems, y is the pole energy ε, t is the imaginary time τ, B is the inverse temperature β, and w is the frequency ω. The two identities with remainder are stated for positive y and w.
-/

open Real

namespace AlgebraOfTheHighFrequencyTail

/-- For positive imaginary time t and inverse temperature B, the derivative of −exp(−yt)/(1 + exp(−By)) with respect to the pole energy y, at y = 0, is (2t − B)/4. -/
theorem pole_transform_energy_derivative_at_zero (t B : ℝ) (ht : 0 < t) (hB : 0 < B) :
    deriv (fun y ↦ (-exp ((-y) * t)) / (1 + exp ((-B) * y))) 0 = (2 * t - B) / 4 := by
  have hder : HasDerivAt (fun y ↦ (-exp ((-y) * t)) / (1 + exp ((-B) * y))) _ 0 :=
    ((hasDerivAt_id' _).fun_neg.mul_const t).exp.fun_neg.fun_div (((hasDerivAt_id' _).const_mul (-B)).exp.const_add 1) (by positivity)
  rw [hder.deriv]
  simp
  ring

/-- For positive pole energy y and frequency w, the real part −y/(w² + y²) of a pole equals the leading tail term −y/w² plus the exact remainder y³/(w²(w² + y²)). -/
theorem pole_real_part_eq_one_tail_term_plus_remainder (y w : ℝ) (hy : 0 < y) (hw : 0 < w) :
    (-y) / (w ^ 2 + y ^ 2) = (-y) / w ^ 2 + y ^ 3 / (w ^ 2 * (w ^ 2 + y ^ 2)) := by
  field_simp
  ring

/-- For positive pole energy y and frequency w, the real part −y/(w² + y²) of a pole equals the first two tail terms −y/w² + y³/w⁴ plus the exact remainder −y⁵/(w⁴(w² + y²)). -/
theorem pole_real_part_eq_two_tail_terms_plus_remainder (y w : ℝ) (hy : 0 < y) (hw : 0 < w) :
    (-y) / (w ^ 2 + y ^ 2) = (-y) / w ^ 2 + y ^ 3 / w ^ 4 - y ^ 5 / (w ^ 4 * (w ^ 2 + y ^ 2)) := by
  field_simp
  ring

end AlgebraOfTheHighFrequencyTail
